import Mathlib

/-!
# Gibbs energy of an ideal gas mixture: chemical potential and the curvature bound for F₂ → 2F

An ideal gas mixture at fixed temperature T and pressure P has mole numbers nᵢ > 0 with sum N. Its reduced Gibbs energy is g = G/(RT) = Σ nᵢ(cᵢ + ln(nᵢ/N)), where cᵢ = μᵢ°/(RT) + ln(P/P°), with standard chemical potentials μᵢ° and standard pressure P°. Along a reaction changing the mole numbers by vᵢ, the curvature of g is at least κS, where S = Σ vᵢ²/nᵢ and κ = ⟨d⟩²/⟨d²⟩; d counts atoms per molecule, and the averages are weighted by mole fraction.

In the first theorem, n1, n2, n3 are the mole numbers of three species, c1, c2, c3 their constants cᵢ, and Nt is N. In the second, n1 and n2 are the mole numbers of F₂ and F in a gas of these two species, and kpair is its κ. log is the natural logarithm.
-/

open Real

namespace GibbsEnergyOfAnIdealGas

/-- In an ideal mixture of three species, the derivative of G/(RT) with respect to n1, at fixed n2 and n3, is c1 + ln(n1/Nt), the chemical potential of the first species divided by RT. -/
theorem reduced_gibbs_energy_deriv_three_species (n1 n2 n3 c1 c2 c3 Nt : ℝ) (hn1 : 0 < n1) (hn2 : 0 < n2) (hn3 : 0 < n3)
    (eNt : Nt = n1 + n2 + n3) :
    deriv (fun n1 ↦ n1 * (c1 + log (n1 / (n1 + n2 + n3))) + n2 * (c2 + log (n2 / (n1 + n2 + n3))) + n3 * (c3 + log (n3 / (n1 + n2 + n3)))) n1 = c1 + log (n1 / Nt) := by
  subst eNt
  have hder : HasDerivAt (fun n1 ↦ n1 * (c1 + log (n1 / (n1 + n2 + n3))) + n2 * (c2 + log (n2 / (n1 + n2 + n3))) + n3 * (c3 + log (n3 / (n1 + n2 + n3)))) _ n1 :=
    (((hasDerivAt_id' _).fun_mul ((((hasDerivAt_id' _).fun_div (((hasDerivAt_id' _).add_const n2).add_const n3) (by positivity)).log (by positivity)).const_add c1)).fun_add (((((hasDerivAt_const _ n2).fun_div (((hasDerivAt_id' _).add_const n2).add_const n3) (by positivity)).log (by positivity)).const_add c2).const_mul n2)).fun_add (((((hasDerivAt_const _ n3).fun_div (((hasDerivAt_id' _).add_const n2).add_const n3) (by positivity)).log (by positivity)).const_add c3).const_mul n3)
  rw [hder.deriv]
  field_simp
  ring

/-- For F₂ → F + F in a gas of F₂ and F, with v = (−1, 2) and so S = 1/n1 + 4/n2, the product κS equals (2·n1 + n2)²/(n1·n2·(n1 + n2)). -/
theorem fluorine_dissociation_curvature_bound_closed_form (n1 n2 kpair : ℝ) (hn1 : 0 < n1) (hn2 : 0 < n2)
    (ekpair : kpair = ((2 * n1 + n2) / (n1 + n2)) ^ 2 / ((4 * n1 + n2) / (n1 + n2))) :
    kpair * (1 / n1 + 4 / n2) = (2 * n1 + n2) ^ 2 / (n1 * n2 * (n1 + n2)) := by
  subst ekpair
  field_simp
  ring

end GibbsEnergyOfAnIdealGas
